import Mathlib

/-!
# Write time and shot length under a Coulomb current limit

A mask writer exposes lines of total length S and width w in shots of length a, laid in a single row along each line. Every point receives the dose D, a positive charge per unit area. Each shot is preceded by a settling time ts with the beam blanked. Coulomb blur is taken to be proportional to the shot current, so the blur budget sets a largest permitted current Ic.

The number of shots S / a is treated as continuous, and the write time is this number times the sum of settling and exposure time. The exposure time is D divided by the current density. This density is either Ic / (a w), so that each line shot carries Ic, or Ic / a², so that a full square shot of side a carries Ic.
-/

open Real

namespace WriteTimeAndShotLengthUnder

/-- When the current density is set so that each line shot carries the current limit, the derivative of the write time with respect to the shot length a is −S ts / a². -/
theorem deriv_write_time_line_shot_at_current_limit (a S D ts Ic w : ℝ) (ha : 0 < a) (hS : 0 < S) (hD : 0 < D) (hts : 0 < ts) (hIc : 0 < Ic)
    (hw : 0 < w) :
    deriv (fun a ↦ S / a * (ts + D * a * w / Ic)) a = (-S) * ts / a ^ 2 := by
  have hder : HasDerivAt (fun a ↦ S / a * (ts + D * a * w / Ic)) _ a :=
    ((hasDerivAt_const _ S).fun_div (hasDerivAt_id' _) (by positivity)).fun_mul (((((hasDerivAt_id' _).const_mul D).mul_const w).div_const Ic).const_add ts)
  rw [hder.deriv]
  field_simp
  ring

/-- When the current density is set so that a full square shot of side a carries the current limit, the derivative of the write time with respect to a is S (D / Ic − ts / a²). -/
theorem deriv_write_time_full_square_at_current_limit (a S D ts Ic : ℝ) (ha : 0 < a) (hS : 0 < S) (hD : 0 < D) (hts : 0 < ts) (hIc : 0 < Ic) :
    deriv (fun a ↦ S / a * (ts + D * a ^ 2 / Ic)) a = S * (D / Ic - ts / a ^ 2) := by
  have hder : HasDerivAt (fun a ↦ S / a * (ts + D * a ^ 2 / Ic)) _ a :=
    ((hasDerivAt_const _ S).fun_div (hasDerivAt_id' _) (by positivity)).fun_mul (((((hasDerivAt_id' _).fun_pow 2).const_mul D).div_const Ic).const_add ts)
  rw [hder.deriv]
  field_simp
  ring

end WriteTimeAndShotLengthUnder
